import Mathlib

/-!
# Factorisations for comparing intermediate and original string counts in full configuration interaction

In full configuration interaction, pa electrons of spin α and pb electrons of spin β occupy nn orthonormal spatial orbitals shared by both spins. The electron repulsion is applied through intermediates with two electrons removed.

Removing two α electrons (2 ≤ pa ≤ nn) gives a ratio of intermediate to original α strings (sets of occupied orbitals) of C(nn, pa − 2)/C(nn, pa) = pa(pa − 1)/[(nn − pa + 1)(nn − pa + 2)], where C is the binomial coefficient. Removing one electron of each spin (1 ≤ pa, pb ≤ nn) gives a ratio of intermediate to original determinants of pa·pb/[(nn − pa + 1)(nn − pb + 1)].

These ratios are taken as given. The intermediates are fewer when denominator minus numerator is positive. The theorems factorise these differences, treating nn, pa and pb as positive real numbers.
-/

open Real

namespace FactorisationsForComparingIntermediateAndOriginal

/-- For the ratio of intermediate to original α strings, with two α electrons removed, the denominator minus the numerator equals (nn + 1)(nn + 2 − 2·pa). -/
theorem same_spin_ratio_denominator_sub_numerator_factorises (nn pa : ℝ) (hnn : 0 < nn) (hpa : 0 < pa) :
    (nn - pa + 1) * (nn - pa + 2) - pa * (pa - 1) = (nn + 1) * (nn + 2 - 2 * pa) := by
  ring

/-- For the ratio of intermediate to original determinants, with one electron of each spin removed, the denominator minus the numerator equals (nn + 1)(nn + 1 − pa − pb). -/
theorem opposite_spin_ratio_denominator_sub_numerator_factorises (nn pa pb : ℝ) (hnn : 0 < nn) (hpa : 0 < pa) (hpb : 0 < pb) :
    (nn - pa + 1) * (nn - pb + 1) - pa * pb = (nn + 1) * (nn + 1 - pa - pb) := by
  ring

end FactorisationsForComparingIntermediateAndOriginal
